import Mathlib

/-!
# Error coefficients of the spin-orbit parameters of germanene

In a model of buckled germanene with equal site energies on both sublattices, the bands at the valley point K have a twofold level at E0 + λI and single levels at E0 − λI + 2λR and E0 − λI − 2λR. Here E0 is a common energy offset, λI the intrinsic and λR the Rashba spin-orbit parameter, with λI > λR > 0. The measured energies of these levels, in the order given, are a1, a2 and a3. They yield λI = (2·a1 − a2 − a3)/4 and λR = (a2 − a3)/4. If the three energies have independent errors with the same standard error u, the variance of each parameter is u² times the sum of the squares of its partial derivatives with respect to a1, a2 and a3.
-/

open Real

namespace ErrorCoefficientsOfTheSpinOrbit

/-- The squares of the partial derivatives of the intrinsic parameter λI with respect to the three level energies add up to 6/16. -/
theorem sum_sq_derivs_intrinsic_parameter (a1 a2 a3 : ℝ) :
    (deriv (fun a1 ↦ (2 * a1 - a2 - a3) / 4) a1) ^ 2 + (deriv (fun a2 ↦ (2 * a1 - a2 - a3) / 4) a2) ^ 2 + (deriv (fun a3 ↦ (2 * a1 - a2 - a3) / 4) a3) ^ 2 = 6 / 16 := by
  have hder1 : HasDerivAt (fun a1 ↦ (2 * a1 - a2 - a3) / 4) _ a1 :=
    ((((hasDerivAt_id' _).const_mul 2).sub_const a2).sub_const a3).div_const 4
  have hder2 : HasDerivAt (fun a2 ↦ (2 * a1 - a2 - a3) / 4) _ a2 :=
    (((hasDerivAt_id' _).const_sub (2 * a1)).sub_const a3).div_const 4
  have hder3 : HasDerivAt (fun a3 ↦ (2 * a1 - a2 - a3) / 4) _ a3 :=
    ((hasDerivAt_id' _).const_sub (2 * a1 - a2)).div_const 4
  rw [hder1.deriv, hder2.deriv, hder3.deriv]
  ring

/-- The squares of the partial derivatives of the Rashba parameter λR with respect to the three level energies add up to 2/16. The term 0 ^ 2 belongs to the twofold level, whose energy does not enter λR. -/
theorem sum_sq_derivs_rashba_parameter (a2 a3 : ℝ) :
    0 ^ 2 + (deriv (fun a2 ↦ (a2 - a3) / 4) a2) ^ 2 + (deriv (fun a3 ↦ (a2 - a3) / 4) a3) ^ 2 = 2 / 16 := by
  have hder1 : HasDerivAt (fun a2 ↦ (a2 - a3) / 4) _ a2 :=
    ((hasDerivAt_id' _).sub_const a3).div_const 4
  have hder2 : HasDerivAt (fun a3 ↦ (a2 - a3) / 4) _ a3 :=
    ((hasDerivAt_id' _).const_sub a2).div_const 4
  rw [hder1.deriv, hder2.deriv]
  ring

end ErrorCoefficientsOfTheSpinOrbit
